import Mathlib

/-!
# Two-temperature analysis of hopping resistivity in doped silicon

In phosphorus-doped silicon, nearest-neighbour hopping is modelled by the resistivity ρ(T) = ρ₃ exp(ε₃/kT), with activation energy ε₃ and Boltzmann constant k. The natural logarithm of ρ is then linear in 1/T, and its values at two different temperatures t1 and t2 fix the line. The intercept is w = ln[ρ₃/(Ω cm)] and the slope is u = ε₃/k, so the model gives the logarithm as w + u/t1 at t1 and w + u/t2 at t2. The symbols v1 and v2 stand for values of ln[ρ/(Ω cm)] at t1 and t2, treated as independent variables. The temperatures, w, u, v1 and v2 are all taken as positive.
-/

open Real

namespace TwoTemperatureAnalysisOfHoppingResistivity

/-- If the logarithm of the resistivity is linear in 1/T, the difference of its temperature-weighted values at t2 and t1, divided by t2 − t1, equals the intercept ln[ρ₃/(Ω cm)]. -/
theorem intercept_from_two_temperatures (t1 t2 w u : ℝ) (ht1 : 0 < t1) (ht2 : 0 < t2) (hw : 0 < w) (hu : 0 < u)
    (hne : t2 - t1 ≠ 0) :
    (t2 * (w + u / t2) - t1 * (w + u / t1)) / (t2 - t1) = w := by
  field_simp
  ring

/-- If the logarithm of the resistivity is linear in 1/T, its value at t1 minus its value at t2, multiplied by t1·t2/(t2 − t1), equals the slope ε₃/k. -/
theorem slope_from_two_temperatures (t1 t2 w u : ℝ) (ht1 : 0 < t1) (ht2 : 0 < t2) (hw : 0 < w) (hu : 0 < u)
    (hne : t2 - t1 ≠ 0) :
    (w + u / t1 - (w + u / t2)) * t1 * t2 / (t2 - t1) = u := by
  field_simp
  ring

/-- The squared partial derivatives of the intercept formula (t2·v2 − t1·v1)/(t2 − t1) with respect to the two logarithmic resistivities v1 and v2 add up to (t1² + t2²)/(t2 − t1)². -/
theorem sum_sq_deriv_intercept_wrt_log_resistivities (t1 t2 v1 v2 : ℝ) (ht1 : 0 < t1) (ht2 : 0 < t2) (hv1 : 0 < v1) (hv2 : 0 < v2)
    (hne : t2 - t1 ≠ 0) (hne1 : (t2 - t1) ^ 2 ≠ 0) :
    (deriv (fun v1 ↦ (t2 * v2 - t1 * v1) / (t2 - t1)) v1) ^ 2 + (deriv (fun v2 ↦ (t2 * v2 - t1 * v1) / (t2 - t1)) v2) ^ 2 = (t1 ^ 2 + t2 ^ 2) / (t2 - t1) ^ 2 := by
  have hder1 : HasDerivAt (fun v1 ↦ (t2 * v2 - t1 * v1) / (t2 - t1)) _ v1 :=
    (((hasDerivAt_id' _).const_mul t1).const_sub (t2 * v2)).div_const (t2 - t1)
  have hder2 : HasDerivAt (fun v2 ↦ (t2 * v2 - t1 * v1) / (t2 - t1)) _ v2 :=
    (((hasDerivAt_id' _).const_mul t2).sub_const (t1 * v1)).div_const (t2 - t1)
  rw [hder1.deriv, hder2.deriv]
  field_simp

end TwoTemperatureAnalysisOfHoppingResistivity
